import Mathlib

/-!
# Oxidiser uptake and removal rate at a wafer surface with two-state sites

Slurry carrying an oxidiser flows beneath a metal wafer in a steady state. The surface has Gss moles of identical, independent sites per unit area, each bare or oxidised. At local oxidiser concentration cs, a bare site is oxidised at the rate kos·cs, consuming one oxidiser molecule. An oxidised site is abraded at the rate kms, losing one metal atom and becoming bare. Both steps are irreversible.

The steady oxidised fraction is taken as θ = kos·cs/(kms + kos·cs), or θ = u/(1 + u) with the reduced concentration u = kos·cs/kms. The removal rate is proportional to θ. The symbol z is the value of u at the wafer's leading edge, and rs is a prescribed ratio of the removal rate at the trailing edge to that at the leading edge. All variables are positive.
-/

open Real

namespace OxidiserUptakeAndRemovalRateAt

/-- At the oxidised fraction θ = kos·cs/(kms + kos·cs), the oxidation rate per site, kos·cs·(1 − θ), equals kms·kos·cs/(kms + kos·cs). -/
theorem steady_oxidation_rate_per_site (cs kos kms : ℝ) (hcs : 0 < cs) (hkos : 0 < kos) (hkms : 0 < kms) :
    kos * cs * (1 - kos * cs / (kms + kos * cs)) = kms * kos * cs / (kms + kos * cs) := by
  field_simp
  ring

/-- At the steady oxidised fraction θ, the oxidiser flux Gss·kos·cs·(1 − θ) equals k₁·k₂·cs/(k₂ + k₁·cs), with k₁ = Gss·kos and k₂ = Gss·kms. -/
theorem oxidiser_flux_has_saturating_form (cs kos kms Gss : ℝ) (hcs : 0 < cs) (hkos : 0 < kos) (hkms : 0 < kms) (hGss : 0 < Gss) :
    Gss * kos * cs * (1 - kos * cs / (kms + kos * cs)) = Gss * kos * (Gss * kms) * cs / (Gss * kms + Gss * kos * cs) := by
  field_simp
  ring

/-- For the reduced trailing-edge concentration u_L = rs·z/(1 + (1 − rs)·z), the oxidised fraction u_L/(1 + u_L) is rs times the leading-edge fraction z/(1 + z), provided 1 + (1 − rs)·z and 1 + u_L are nonzero. -/
theorem trailing_edge_concentration_gives_prescribed_rate_ratio (z rs : ℝ) (hz : 0 < z) (hrs : 0 < rs) (hne : 1 + rs * z / (1 + (1 - rs) * z) ≠ 0)
    (hne1 : 1 + (1 - rs) * z ≠ 0) :
    rs * z / (1 + (1 - rs) * z) / (1 + rs * z / (1 + (1 - rs) * z)) = rs * z / (1 + z) := by
  grind

end OxidiserUptakeAndRemovalRateAt
